import Mathlib

/-!
# Current imbalance of two parallel MOSFETs with source lead inductance

Two parallel saturated MOSFETs without capacitances share an ideally driven gate and start with equal currents. Each has constant transconductance g and a source lead of inductance L. The leads meet at a junction, connected to the reference node by a shared inductance Lx. dV is device 2's threshold minus device 1's. s is the Laplace variable (here real and positive), and U is the transform of: gate potential − mean threshold − (initial current per device)/g. j1, j2 are the drain currents and p1, p2 their time derivatives. For unequal branches, the lead inductances are L ∓ dL/2 and the reciprocal transconductances 1/g ∓ dr/2 (upper signs for device 1). For a gate step from the off state, Wov is the final gate potential minus the mean threshold, and q is the load current.
-/

open Real

namespace CurrentImbalanceOfTwoParallelMosfets

/-- With the lead admittances Y = 1/(sL) and Yc = 1/(s·Lx), the nodal expression 2gYU/(2gY + (g + Y)Yc) for the transformed junction potential equals 2s·g·Lx·U/(1 + sτc), where τc = g(L + 2Lx). -/
theorem junction_potential_transform_simplifies (s g L Lx U : ℝ) (hs : 0 < s) (hg : 0 < g) (hL : 0 < L) (hLx : 0 < Lx) (hU : 0 < U) :
    2 * g * (1 / (s * L)) * U / (2 * g * (1 / (s * L)) + (g + 1 / (s * L)) * (1 / (s * Lx))) = 2 * s * g * Lx * U / (1 + s * g * (L + 2 * Lx)) := by
  field_simp
  ring

/-- The expression g·dV/(s(1 + sτ)) for the transformed current difference equals (dV/L)/(s(s + 1/τ)), where τ = gL. -/
theorem imbalance_transform_in_pole_form (s g L dV : ℝ) (hs : 0 < s) (hg : 0 < g) (hL : 0 < L) (hdV : 0 < dV) :
    g * dV / (s * (1 + s * g * L)) = dV / L / (s * (s + 1 / (g * L))) := by
  field_simp
  ring

/-- For unequal branches, the lead voltage plus channel overdrive of device 1, minus that of device 2, equals L(p1 − p2) + (j1 − j2)/g minus two mismatch terms: dL/2 times the slope of the total current and dr/2 times the total current. -/
theorem voltage_drop_difference_of_unequal_branches (g L p1 p2 j1 j2 dL dr : ℝ) (hg : 0 < g) (hL : 0 < L) :
    (L - dL / 2) * p1 + (1 / g - dr / 2) * j1 - (L + dL / 2) * p2 - (1 / g + dr / 2) * j2 = L * (p1 - p2) + (j1 - j2) / g - dL / 2 * (p1 + p2) - dr / 2 * (j1 + j2) := by
  ring

/-- Without shared inductance, the expression g·dV·[1 − (1 − q/(2g·Wov))] for the imbalance when the total current reaches q after a gate step equals dV·q/(2Wov), which does not contain g. -/
theorem imbalance_at_load_current_without_shared_inductance (g dV Wov q : ℝ) (hg : 0 < g) (hdV : 0 < dV) (hWov : 0 < Wov) (hq : 0 < q) :
    g * dV * (1 - (1 - q / (2 * g * Wov))) = dV * q / (2 * Wov) := by
  field_simp
  ring

end CurrentImbalanceOfTwoParallelMosfets
